import Mathlib

/-!
# Steady temperature profile of a self-heating dust layer on a hot surface

A plane reactive dust layer of thickness L and constant conductivity k has its hot face held at T_p and its cold face at T₀ < T_p. Reactants are not depleted. Heat release per volume is Q_p·exp(θ) (Frank-Kamenetskii approximation), where θ = (T − T_p)/Θ and Θ = R·T_p²/E, with activation energy E and gas constant R.

Here x is the distance from the hot face divided by L. The steady equation θ″ + δ·exp(θ) = 0, with δ = Q_p·L²/(kΘ) and θ(0) = 0, has solutions θ(x) = 2 ln(cosh s / cosh(b·x − s)), whose parameters b > 0 and s satisfy δ = 2b²/cosh² s.

Hs = (T_p − T₀)/Θ is the dimensionless temperature drop. For large Hs, the condition θ(1) = −Hs gives L/ℓ ≈ (Hs + 2 ln(1 + exp(2s)))/cosh s, where ℓ = √(kΘ/(2Q_p)). These expressions are taken as given.
-/

open Real

namespace SteadyTemperatureProfileOfASelf

/-- At the hot face, x = 0, the dimensionless temperature gradient dθ/dx equals 2b·tanh s. -/
theorem temperature_gradient_at_hot_face (b s : ℝ) (hb : 0 < b) :
    deriv (fun x ↦ 2 * log (cosh s / cosh (b * x - s))) 0 = 2 * b * tanh s := by
  have hder : HasDerivAt (fun x ↦ 2 * log (cosh s / cosh (b * x - s))) _ 0 :=
    (((hasDerivAt_const _ (cosh s)).fun_div (((hasDerivAt_id' _).const_mul b).sub_const s).cosh (by positivity)).log (by positivity)).const_mul 2
  rw [hder.deriv]
  simp only [Real.sinh_eq, Real.cosh_eq, Real.tanh_eq_sinh_div_cosh]
  field_simp
  ring

/-- At the cold face, x = 1, the dimensionless temperature gradient dθ/dx equals −2b·tanh(b − s). -/
theorem temperature_gradient_at_cold_face (b s : ℝ) (hb : 0 < b) :
    deriv (fun x ↦ 2 * log (cosh s / cosh (b * x - s))) 1 = (-2) * b * tanh (b - s) := by
  have hder : HasDerivAt (fun x ↦ 2 * log (cosh s / cosh (b * x - s))) _ 1 :=
    (((hasDerivAt_const _ (cosh s)).fun_div (((hasDerivAt_id' _).const_mul b).sub_const s).cosh (by positivity)).log (by positivity)).const_mul 2
  rw [hder.deriv]
  simp only [Real.sinh_eq, Real.cosh_eq, Real.tanh_eq_sinh_div_cosh]
  field_simp
  ring

/-- The large-Hs approximation to the scaled thickness L/ℓ has derivative 2 with respect to s at s = 0, for any positive temperature drop Hs. -/
theorem approximate_thickness_slope_at_s_zero (Hs : ℝ) (hHs : 0 < Hs) :
    deriv (fun s ↦ (Hs + 2 * log (1 + exp (2 * s))) / cosh s) 0 = 2 := by
  have hder : HasDerivAt (fun s ↦ (Hs + 2 * log (1 + exp (2 * s))) / cosh s) _ 0 :=
    ((((((hasDerivAt_id' _).const_mul 2).exp.const_add 1).log (by positivity)).const_mul 2).const_add Hs).fun_div (hasDerivAt_id' _).cosh (by positivity)
  rw [hder.deriv]
  norm_num

end SteadyTemperatureProfileOfASelf
